import Mathlib

/-!
# Work of the recursive Green's function method for a double-gate film

A double-gate silicon film, modelled by one band without scattering, is meshed into n transverse slices of m unknowns each: n is the film's length and m its thickness, both divided by the mesh spacing. Its retarded Green's function at one energy is the inverse of a block tridiagonal matrix with m × m blocks and off-diagonal blocks proportional to the identity. Work counts complex multiplications and divisions; inverting or multiplying dense p × p matrices costs p³, and the contact self-energies are supplied. The forward and backward sweeps give the diagonal blocks of the Green's function with n inversions and 2(n − 1) products, so their work is (3n − 2)m³. Dense inversion of the whole matrix costs (nm)³. These counts are taken as premises, and the theorems treat n and m as real numbers.
-/

open Real

namespace WorkOfTheRecursiveGreenS

/-- The work (nm)³ of dense inversion divided by the work (3n − 2)m³ of the sweeps equals n³/(3n − 2), which does not depend on the number m of unknowns per slice. -/
theorem dense_to_sweep_work_ratio_independent_of_block_size (n m : ℝ) (hn : 0 < n) (hm : 0 < m) (hne : (3 * n - 2) * m ^ 3 ≠ 0)
    (hne1 : 3 * n - 2 ≠ 0) :
    (n * m) ^ 3 / ((3 * n - 2) * m ^ 3) = n ^ 3 / (3 * n - 2) := by
  field_simp

/-- The factor (3·2n − 2)/(3n − 2) by which the work of the sweeps changes when the film is lengthened from n to 2n slices at fixed block size equals 2 + 2/(3n − 2). -/
theorem sweep_work_factor_on_doubling_length (n : ℝ) (hn : 0 < n) (hne : 3 * n - 2 ≠ 0) :
    (3 * (2 * n) - 2) / (3 * n - 2) = 2 + 2 / (3 * n - 2) := by
  field_simp
  ring

end WorkOfTheRecursiveGreenS
